import Mathlib

/-!
# Nitrogen pressure needed for bulk Si₂N₂O: identities among Gibbs energies

Pure solids Si, SiO₂, Si₂N₂O and Si₃N₄ equilibrate with an ideal gas at fixed temperature T; th = RT. As, Bs, Cs are the molar formation Gibbs energies of Si₂N₂O, SiO₂, Si₃N₄ from solid silicon and gases at standard pressure p₀. gSi, gO, gN are molar Gibbs energies of solid Si, and of O₂ and N₂ at p₀. s = ln(silicon activity), x = ln(pO₂/p₀), y = ln(pN₂/p₀). A solid's ω is its molar Gibbs energy minus its atoms' chemical potentials; equilibrium requires ω ≥ 0, with ω = 0 for solids present.

In an initially evacuated, sealed volume V with ample oxynitride, allowing only 2Si₂N₂O ⇌ 3Si + SiO₂ + 2N₂, even N₂ counts n have weights lamⁿ/n!, summing to cosh(lam). Here lam = p*V/(kT), with p* = p₀ exp[(As − Bs/2)/th]. dl is liquid silicon's molar Gibbs energy minus the solid's.
-/

open Real

namespace NitrogenPressureNeededForBulkSi

/-- The molar Gibbs energy of Si₂N₂O minus the chemical potentials of its atoms is ω(Si₂N₂O) = As − th·(2s + x/2 + y). -/
theorem omega_oxynitride_eq (As s x y gSi gO gN th : ℝ) (hth : 0 < th) :
    As + 2 * gSi + gN + gO / 2 - (2 * (gSi + th * s) + (gN + th * y) + (gO + th * x) / 2) = As - th * (2 * s + x / 2 + y) := by
  ring

/-- The molar Gibbs energy of SiO₂ minus the chemical potentials of its atoms is ω(SiO₂) = Bs − th·(s + x). -/
theorem omega_silica_eq (Bs s x gSi gO th : ℝ) (hth : 0 < th) :
    Bs + gSi + gO - (gSi + th * s + (gO + th * x)) = Bs - th * (s + x) := by
  ring

/-- With ω(Si) = −th·s, the combination ω(Si₂N₂O) − (3/2)ω(Si) − ½ω(SiO₂) equals As − Bs/2 − th·y, which contains neither the silicon activity nor the oxygen pressure. -/
theorem omega_combination_eliminates_silicon_activity_and_oxygen (As Bs s x y th : ℝ) (hth : 0 < th) :
    As - th * (2 * s + x / 2 + y) - 3 / 2 * ((-th) * s) - 1 / 2 * (Bs - th * (s + x)) = As - Bs / 2 - th * y := by
  ring

/-- At s = 0, where silicon is present, the value y = As/th − 2s − x/2 at which ω(Si₂N₂O) vanishes is a line in x of slope −1/2 through the point x = Bs/th, y = (As − Bs/2)/th. -/
theorem oxynitride_silicon_boundary_has_slope_neg_half (As Bs x th : ℝ) (hth : 0 < th) :
    As / th - 2 * 0 - x / 2 = (As - Bs / 2) / th - (x - Bs / th) / 2 := by
  ring

/-- At s = Bs/th − x, where silica is present, the value y = As/th − 2s − x/2 at which ω(Si₂N₂O) vanishes is a line in x of slope 3/2 through the point x = Bs/th, y = (As − Bs/2)/th. -/
theorem oxynitride_silica_boundary_has_slope_three_halves (As Bs x th : ℝ) (hth : 0 < th) :
    As / th - 2 * (Bs / th - x) - x / 2 = (As - Bs / 2) / th + 3 / 2 * (x - Bs / th) := by
  ring

/-- The molar Gibbs energy of Si₃N₄ minus the chemical potentials of its atoms is ω(Si₃N₄) = Cs − th·(3s + 2y). -/
theorem omega_nitride_eq (Cs s y gSi gN th : ℝ) (hth : 0 < th) :
    Cs + 3 * gSi + 2 * gN - (3 * (gSi + th * s) + 2 * (gN + th * y)) = Cs - th * (3 * s + 2 * y) := by
  ring

/-- The combination ω(Si₃N₄) + ω(SiO₂) − 2ω(Si₂N₂O) equals Bs + Cs − 2·As for every silicon activity, oxygen pressure and nitrogen pressure. -/
theorem omega_nitride_add_silica_sub_two_oxynitride_is_constant (As Bs Cs s x y th : ℝ) (hth : 0 < th) :
    Cs - th * (3 * s + 2 * y) + (Bs - th * (s + x)) - 2 * (As - th * (2 * s + x / 2 + y)) = Bs + Cs - 2 * As := by
  ring

/-- The standard Gibbs energy of the reaction (3/2)Si + ½SiO₂ + N₂ → Si₂N₂O equals As − Bs/2; the terms in gSi, gO and gN cancel. -/
theorem standard_gibbs_energy_of_oxynitride_from_silicon_silica_nitrogen (As Bs gSi gO gN : ℝ) :
    As + 2 * gSi + gN + gO / 2 - 3 / 2 * gSi - (Bs + gSi + gO) / 2 - gN = As - Bs / 2 := by
  ring

/-- For lam > 0, lam times the derivative of ln cosh(lam) with respect to lam, the expression for the mean number of N₂ molecules in the sealed volume, equals lam·tanh(lam). -/
theorem lam_mul_deriv_log_cosh_eq_lam_mul_tanh (lam : ℝ) (hlam : 0 < lam) :
    lam * deriv (fun lam ↦ log (cosh lam)) lam = lam * tanh lam := by
  have hder : HasDerivAt (fun lam ↦ log (cosh lam)) _ lam :=
    (hasDerivAt_id' _).cosh.log (by positivity)
  rw [hder.deriv]
  rw [Real.tanh_eq_sinh_div_cosh]
  field_simp

/-- Referring the formation energies to liquid silicon, so that As becomes As − 2·dl and Bs becomes Bs − dl, changes the reaction Gibbs energy As − Bs/2 by −3·dl/2. -/
theorem liquid_silicon_shifts_reaction_gibbs_energy (As Bs dl : ℝ) :
    As - 2 * dl - (Bs - dl) / 2 = As - Bs / 2 - 3 * dl / 2 := by
  ring

end NitrogenPressureNeededForBulkSi
